import Mathlib

/-!
# Slopes of the Butler–Volmer and Tafel laws in metal deposition

Metal is deposited on a cathode from a solution of uniform composition and temperature T. The local current density J and the overpotential y are both positive for deposition; y is the equilibrium value of the metal potential minus the solution potential, less its actual value. The premise is the Butler–Volmer law, J = J0 · (exp(q·b·y) − exp(−p·b·y)). Here J0 is the exchange current density, q the cathodic and p the anodic transfer coefficient, both for the overall reaction, and b = F/(RT), with the Faraday constant F and the gas constant R. In the Tafel regime the second exponential is dropped, which gives y = log(J/J0)/(q·b), with the natural logarithm.
-/

open Real

namespace SlopesOfTheButlerVolmerAnd

/-- The derivative of the Butler–Volmer current density with respect to the overpotential, taken at zero overpotential, is the exchange current density times the sum of the two transfer coefficients times F/(RT). -/
theorem butler_volmer_slope_at_zero_overpotential (b q p J0 : ℝ) (hb : 0 < b) (hq : 0 < q) (hp : 0 < p) (hJ0 : 0 < J0) :
    deriv (fun y ↦ J0 * (exp (q * b * y) - exp ((-p) * b * y))) 0 = J0 * (p + q) * b := by
  have hder : HasDerivAt (fun y ↦ J0 * (exp (q * b * y) - exp ((-p) * b * y))) _ 0 :=
    (((hasDerivAt_id' _).const_mul (q * b)).exp.fun_sub ((hasDerivAt_id' _).const_mul ((-p) * b)).exp).const_mul J0
  rw [hder.deriv]
  simp
  ring

/-- The derivative of the Tafel overpotential with respect to the current density is RT/F divided by the product of the cathodic transfer coefficient and the current density. The exchange current density does not appear in it. -/
theorem tafel_overpotential_slope (b q J J0 : ℝ) (hb : 0 < b) (hq : 0 < q) (hJ : 0 < J) (hJ0 : 0 < J0) :
    deriv (fun J ↦ log (J / J0) / (q * b)) J = 1 / (q * b * J) := by
  have hder : HasDerivAt (fun J ↦ log (J / J0) / (q * b)) _ J :=
    (((hasDerivAt_id' _).div_const J0).log (by positivity)).div_const (q * b)
  rw [hder.deriv]
  field_simp

end SlopesOfTheButlerVolmerAnd
